import Mathlib

/-!
# Surfactant adsorption and the capillary suction between two lines

Rinse liquid with a dilute nonionic surfactant at concentration x fills a gap of width ss between two lines; rt is RT. The meniscus (L), wetted wall (W) and exposed wall (D) carry Langmuir relative excesses GL_s, GW_s, GD_s, each a·k·x/(1+k·x), with capacities aL, aW, aD and affinities kL, kW, kD. The integrated Gibbs equations are taken as given: the surface tension is gam_s = gs − rt·aL·ln(1+kL·x), and the wetting tension (exposed-wall minus wetted-wall tension) is tau_s = ts + rt·(aW·ln(1+kW·x) − aD·ln(1+kD·x)), with pure-solvent values gs and ts. The contact angle θ obeys cos θ = tau_s/gam_s, the suction is 2·tau_s/ss, and x·d/dx is the derivative with respect to ln x.

In the first theorem only, solvent (affinity kL) and additive (affinity kW, mole fraction xm) compete for one interface of capacity aL, with Langmuir denominator Zs.
-/

open Real

namespace SurfactantAdsorptionAndTheCapillarySuction

/-- For the tension term −rt·aL·ln Zs, with Zs = 1 + kL·(1 − xm) + kW·xm, the derivative with respect to ln xm is −rt times the relative excess. That is the additive's excess aL·kW·xm/Zs minus xm/(1 − xm) times the solvent's excess aL·kL·(1 − xm)/Zs. -/
theorem competitive_langmuir_tension_slope_eq_neg_rt_mul_relative_excess (rt aL kL kW xm Zs : ℝ) (hrt : 0 < rt) (haL : 0 < aL) (hkL : 0 < kL) (hkW : 0 < kW)
    (hxm : 0 < xm) (hne : Zs ≠ 0) (hne1 : 1 - xm ≠ 0)
    (eZs : Zs = 1 + kL * (1 - xm) + kW * xm) :
    xm * deriv (fun xm ↦ (-rt) * aL * log (1 + kL * (1 - xm) + kW * xm)) xm = (-rt) * (aL * kW * xm / Zs - xm / (1 - xm) * aL * kL * (1 - xm) / Zs) := by
  subst eZs
  have hder : HasDerivAt (fun xm ↦ (-rt) * aL * log (1 + kL * (1 - xm) + kW * xm)) _ xm :=
    ((((((hasDerivAt_id' _).const_sub 1).const_mul kL).const_add 1).fun_add ((hasDerivAt_id' _).const_mul kW)).log (by positivity)).const_mul ((-rt) * aL)
  rw [hder.deriv]
  field_simp
  ring

/-- With Langmuir adsorption, the derivative of the surface tension with respect to ln x is −rt times the excess at the meniscus. -/
theorem surface_tension_slope_eq_neg_rt_mul_meniscus_excess (x rt aL kL gs GL_s : ℝ) (hx : 0 < x) (hrt : 0 < rt) (haL : 0 < aL) (hkL : 0 < kL)
    (hgs : 0 < gs) (eGL_s : GL_s = aL * kL * x / (1 + kL * x)) :
    x * deriv (fun x ↦ gs - rt * aL * log (1 + kL * x)) x = (-rt) * GL_s := by
  subst eGL_s
  have hder : HasDerivAt (fun x ↦ gs - rt * aL * log (1 + kL * x)) _ x :=
    (((((hasDerivAt_id' _).const_mul kL).const_add 1).log (by positivity)).const_mul (rt * aL)).const_sub gs
  rw [hder.deriv]
  ring

/-- With Langmuir adsorption on both walls, the derivative of the wetting tension with respect to ln x is rt·(GW_s − GD_s), that is, rt times the difference between the wetted-wall and exposed-wall excesses. -/
theorem wetting_tension_slope_eq_rt_mul_wall_excess_difference (x rt aW aD kW kD ts GD_s GW_s : ℝ) (hx : 0 < x) (hrt : 0 < rt) (haW : 0 < aW)
    (haD : 0 < aD) (hkW : 0 < kW) (hkD : 0 < kD) (hts : 0 < ts)
    (eGD_s : GD_s = aD * kD * x / (1 + kD * x)) (eGW_s : GW_s = aW * kW * x / (1 + kW * x)) :
    x * deriv (fun x ↦ ts + rt * (aW * log (1 + kW * x) - aD * log (1 + kD * x))) x = rt * (GW_s - GD_s) := by
  subst eGW_s eGD_s
  have hder : HasDerivAt (fun x ↦ ts + rt * (aW * log (1 + kW * x) - aD * log (1 + kD * x))) _ x :=
    (((((((hasDerivAt_id' _).const_mul kW).const_add 1).log (by positivity)).const_mul aW).fun_sub (((((hasDerivAt_id' _).const_mul kD).const_add 1).log (by positivity)).const_mul aD)).const_mul rt).const_add ts
  rw [hder.deriv]
  ring

/-- With Langmuir adsorption and a fixed gap width, the derivative of the suction with respect to ln x is 2·rt/ss times the difference between the wetted-wall and exposed-wall excesses. -/
theorem suction_slope_proportional_to_wall_excess_difference (x rt aW aD kW kD ts ss GD_s GW_s : ℝ) (hx : 0 < x) (hrt : 0 < rt) (haW : 0 < aW)
    (haD : 0 < aD) (hkW : 0 < kW) (hkD : 0 < kD) (hts : 0 < ts) (hss : 0 < ss)
    (eGD_s : GD_s = aD * kD * x / (1 + kD * x)) (eGW_s : GW_s = aW * kW * x / (1 + kW * x)) :
    x * deriv (fun x ↦ 2 * (ts + rt * (aW * log (1 + kW * x) - aD * log (1 + kD * x))) / ss) x = 2 * rt * (GW_s - GD_s) / ss := by
  subst eGW_s eGD_s
  have hder : HasDerivAt (fun x ↦ 2 * (ts + rt * (aW * log (1 + kW * x) - aD * log (1 + kD * x))) / ss) _ x :=
    (((((((((hasDerivAt_id' _).const_mul kW).const_add 1).log (by positivity)).const_mul aW).fun_sub (((((hasDerivAt_id' _).const_mul kD).const_add 1).log (by positivity)).const_mul aD)).const_mul rt).const_add ts).const_mul 2).div_const ss
  rw [hder.deriv]
  ring

/-- With Langmuir adsorption and nonzero surface tension, the surface tension times the derivative of cos θ = tau_s/gam_s with respect to ln x equals rt·(GW_s − GD_s + GL_s·cos θ). -/
theorem cos_contact_angle_slope_from_three_excesses (x rt aL aW aD kL kW kD gs ts GD_s GL_s GW_s gam_s tau_s : ℝ) (hx : 0 < x) (hrt : 0 < rt)
    (haL : 0 < aL) (haW : 0 < aW) (haD : 0 < aD) (hkL : 0 < kL) (hkW : 0 < kW) (hkD : 0 < kD)
    (hgs : 0 < gs) (hts : 0 < ts) (hne : gs - rt * aL * log (1 + kL * x) ≠ 0)
    (hne1 : gam_s ≠ 0) (eGD_s : GD_s = aD * kD * x / (1 + kD * x))
    (eGL_s : GL_s = aL * kL * x / (1 + kL * x)) (eGW_s : GW_s = aW * kW * x / (1 + kW * x))
    (egam_s : gam_s = gs - rt * aL * log (1 + kL * x))
    (etau_s : tau_s = ts + rt * (aW * log (1 + kW * x) - aD * log (1 + kD * x))) :
    gam_s * x * deriv (fun x ↦ (ts + rt * (aW * log (1 + kW * x) - aD * log (1 + kD * x))) / (gs - rt * aL * log (1 + kL * x))) x = rt * (GW_s - GD_s + GL_s * tau_s / gam_s) := by
  subst etau_s egam_s eGW_s eGL_s eGD_s
  have hder : HasDerivAt (fun x ↦ (ts + rt * (aW * log (1 + kW * x) - aD * log (1 + kD * x))) / (gs - rt * aL * log (1 + kL * x))) _ x :=
    ((((((((hasDerivAt_id' _).const_mul kW).const_add 1).log (by positivity)).const_mul aW).fun_sub (((((hasDerivAt_id' _).const_mul kD).const_add 1).log (by positivity)).const_mul aD)).const_mul rt).const_add ts).fun_div ((((((hasDerivAt_id' _).const_mul kL).const_add 1).log (by positivity)).const_mul (rt * aL)).const_sub gs) hne
  rw [hder.deriv]
  field_simp
  ring

/-- With Langmuir adsorption, the concentration derivative of the wetting tension divided by that of the surface tension equals (GD_s − GW_s)/GL_s, the difference between the exposed-wall and wetted-wall excesses divided by the meniscus excess. -/
theorem wetting_to_surface_tension_slope_ratio_eq_excess_ratio (x rt aL aW aD kL kW kD gs ts GD_s GL_s GW_s : ℝ) (hx : 0 < x) (hrt : 0 < rt)
    (haL : 0 < aL) (haW : 0 < aW) (haD : 0 < aD) (hkL : 0 < kL) (hkW : 0 < kW) (hkD : 0 < kD)
    (hgs : 0 < gs) (hts : 0 < ts)
    (hne : deriv (fun x ↦ gs - rt * aL * log (1 + kL * x)) x ≠ 0)
    (eGD_s : GD_s = aD * kD * x / (1 + kD * x)) (eGL_s : GL_s = aL * kL * x / (1 + kL * x))
    (eGW_s : GW_s = aW * kW * x / (1 + kW * x)) :
    deriv (fun x ↦ ts + rt * (aW * log (1 + kW * x) - aD * log (1 + kD * x))) x / deriv (fun x ↦ gs - rt * aL * log (1 + kL * x)) x = (GD_s - GW_s) / GL_s := by
  subst eGW_s eGL_s eGD_s
  have hder1 : HasDerivAt (fun x ↦ ts + rt * (aW * log (1 + kW * x) - aD * log (1 + kD * x))) _ x :=
    (((((((hasDerivAt_id' _).const_mul kW).const_add 1).log (by positivity)).const_mul aW).fun_sub (((((hasDerivAt_id' _).const_mul kD).const_add 1).log (by positivity)).const_mul aD)).const_mul rt).const_add ts
  have hder2 : HasDerivAt (fun x ↦ gs - rt * aL * log (1 + kL * x)) _ x :=
    (((((hasDerivAt_id' _).const_mul kL).const_add 1).log (by positivity)).const_mul (rt * aL)).const_sub gs
  rw [hder1.deriv, hder2.deriv]
  field_simp
  ring

end SurfactantAdsorptionAndTheCapillarySuction
